import Mathlib

/-!
# Exponential-down collisions and Troe's collision efficiency

A molecule dissociates and recombines in a bath gas, in steady state at low pressure. Collisions obey detailed balance, the well is infinitely deep, and x is energy measured from the dissociation threshold. The Boltzmann distribution is taken proportional to exp(−x/t), with thermal width t = F_E·k_B·T (F_E corrects for the density of states). Energy steps are exponentially distributed, with mean downward step a and mean upward step g = a·t/(a+t). In dissociation, the bound population relative to equilibrium, φ, obeys (a+g)·φ = Ds + Us, where Ds integrates exp(−(x−x′)/a)·φ(x′) over x′ < x, and Us integrates exp(−(x′−x)/g)·φ(x′) over x < x′ < 0. The collision efficiency β, the dissociation coefficient divided by its strong-collision value, is (a/(a+t))². The theorems check algebraic steps, taking integrals and derivatives as already evaluated.
-/

open Real

namespace ExponentialDownCollisionsAndTroeS

/-- The mean energy gained per collision, g − a with g = a·t/(a+t), equals −a²/(a+t). -/
theorem mean_energy_transfer_closed_form (a t : ℝ) (ha : 0 < a) (ht : 0 < t) :
    a * t / (a + t) - a = (-a ^ 2) / (a + t) := by
  field_simp
  ring

/-- The expression Us/g² + Ds/a² − (Ds+Us)/(a·g), which stands for (a+g)·d²φ/dx², factorises into 1/g − 1/a times Us/g − Ds/a, the expression for (a+g)·dφ/dx. -/
theorem population_second_derivative_expression_factorises (a g Ds Us : ℝ) (ha : 0 < a) (hg : 0 < g) (hDs : 0 < Ds) (hUs : 0 < Us) :
    Us / g ^ 2 + Ds / a ^ 2 - (Ds + Us) / (a * g) = (1 / g - 1 / a) * (Us / g - Ds / a) := by
  ring

/-- For the population φ = 1 − b·exp(x/t) with b = t/(a+t), the evaluated integrals Ds = a − b·g·exp(x/t) and Us = g·(1 − exp(x/t)) add up to (a+g)·φ. -/
theorem evaluated_integrals_sum_to_scaled_population (a t x : ℝ) (ha : 0 < a) (ht : 0 < t) :
    a - t / (a + t) * (a * t / (a + t)) * exp (x / t) + a * t / (a + t) * (1 - exp (x / t)) = (a + a * t / (a + t)) * (1 - t / (a + t) * exp (x / t)) := by
  ring

/-- With β = (a/(a+t))² and √β = a/(a+t), the ratio β/(1 − √β) equals minus the mean energy transfer g − a, divided by the thermal width t. -/
theorem efficiency_satisfies_troe_relation (a t : ℝ) (ha : 0 < a) (ht : 0 < t) (hne : 1 - a / (a + t) ≠ 0) :
    (a / (a + t)) ^ 2 / (1 - a / (a + t)) = (-(a * t / (a + t) - a)) / t := by
  grind

/-- In recombination, the fraction of collisions of energised molecules that end below threshold, given as a·g/((a+g)·t), equals a/(a+2t). -/
theorem capture_fraction_closed_form (a t : ℝ) (ha : 0 < a) (ht : 0 < t) :
    a * (a * t / (a + t)) / ((a + a * t / (a + t)) * t) = a / (a + 2 * t) := by
  field_simp
  ring

/-- The capture fraction a/(a+2t), multiplied by the fraction 1 − (t/(a+t))² of captured molecules that are not lifted above threshold again, equals the collision efficiency (a/(a+t))². -/
theorem net_recombination_yield_eq_collision_efficiency (a t : ℝ) (ha : 0 < a) (ht : 0 < t) :
    a / (a + 2 * t) * (1 - (t / (a + t)) ^ 2) = (a / (a + t)) ^ 2 := by
  field_simp
  ring

end ExponentialDownCollisionsAndTroeS
